import Mathlib

/-!
# Thermal noise and step response of a microphone's pressure-equalising vent

A stiff microphone diaphragm separates the outside gas from a rigid back cavity; a purely resistive vent joins the two sides. Pressures are uniform, the gas is ideal, compressions are small and adiabatic, and the vent's classical thermal noise is the only noise.

Rs is the vent's acoustic resistance, Cs the cavity's acoustic compliance, th the thermal energy k_B·T, f the frequency, flo and fhi the lower and upper band edges, t the time, and dp the size of an outside pressure jump at t = 0. The time constant is Rs·Cs; the corner frequency is f_c = 1/(2π·Rs·Cs).

Taken as given are the one-sided noise densities per hertz: 4·th·Rs/(1 + (2π·f·Rs·Cs)²) for the cavity pressure, and 4·th/(Rs·(2π·f)²·Cs²) for the referred noise, the sound pressure giving the same output in a noiseless microphone. After the jump, the noise-averaged excess cavity pressure p obeys Rs·Cs·dp/dt + p = dp, where dp/dt denotes p's time derivative.
-/

open Real

namespace ThermalNoiseAndStepResponseOf

/-- At any positive frequency f, the referred noise density divided by the cavity pressure noise density equals 1 + f_c²/f². -/
theorem referred_to_cavity_noise_density_ratio (Rs Cs th f : ℝ) (hRs : 0 < Rs) (hCs : 0 < Cs) (hth : 0 < th) (hf : 0 < f) :
    4 * th / (Rs * (2 * π * f) ^ 2 * Cs ^ 2) / (4 * th * Rs / (1 + (2 * π * f * Rs * Cs) ^ 2)) = 1 + (1 / (2 * π * Rs * Cs)) ^ 2 / f ^ 2 := by
  field_simp
  ring

/-- The expression th/(π²·Rs·Cs²)·(1/flo − 1/fhi) for the mean-square referred noise in the band equals (th/Cs)·(2/π)·f_c·(1/flo − 1/fhi). -/
theorem in_band_referred_noise_in_terms_of_corner_frequency (Rs Cs th flo fhi : ℝ) (hRs : 0 < Rs) (hCs : 0 < Cs) (hth : 0 < th) (hflo : 0 < flo)
    (hfhi : 0 < fhi) :
    th / (π ^ 2 * Rs * Cs ^ 2) * (1 / flo - 1 / fhi) = th / Cs * (2 / π) * (1 / (2 * π * Rs * Cs)) * (1 / flo - 1 / fhi) := by
  ring

/-- For a positive outside pressure jump dp, the excess cavity pressure p(t) = dp·(1 − exp(−t/(Rs·Cs))) satisfies Rs·Cs·p′(t) + p(t) = dp at every time t > 0. -/
theorem step_response_satisfies_cavity_pressure_equation (Rs Cs t dp : ℝ) (hRs : 0 < Rs) (hCs : 0 < Cs) (ht : 0 < t) (hdp : 0 < dp) :
    Rs * Cs * deriv (fun t ↦ dp * (1 - exp ((-t) / (Rs * Cs)))) t + dp * (1 - exp ((-t) / (Rs * Cs))) = dp := by
  have hder : HasDerivAt (fun t ↦ dp * (1 - exp ((-t) / (Rs * Cs)))) _ t :=
    (((hasDerivAt_id' _).fun_neg.div_const (Rs * Cs)).exp.const_sub 1).const_mul dp
  rw [hder.deriv]
  field_simp
  ring

end ThermalNoiseAndStepResponseOf
